import Mathlib

/-!
# Mean Film Thickness at First Contact of Nickel Islands

Electroless nickel grows on a plane oxide surface as equal islands, n per unit area of oxide. Each island is a spherical cap with contact angle q, measured inside the nickel between the oxide and the tangent to the cap at its rim, with 0 < q ≤ π/2; t stands for tan(q/2). The islands are centred on a square lattice with spacing 1/√n, except where the distance s between the closest pair of centres is given instead. Full spheres are considered as a separate case. The mean film thickness is the nickel volume divided by the oxide area, with all the nickel in the islands. First contact is the moment at which the closest neighbours touch.
-/

open Real

namespace MeanFilmThicknessAtFirstContact

/-- For caps with the sphere radius at first contact, 1/(2√n sin q), the number of islands per area times the cap volume equals π(2 − 3 cos q + cos³q)/(24√n sin³q). -/
theorem mean_thickness_at_first_contact_from_cap_volume (q n : ℝ) (hq : 0 < q) (hn : 0 < n) (hne : 2 * √n * sin q ≠ 0)
    (hne1 : 24 * √n * (sin q) ^ 3 ≠ 0) :
    n * π * (1 / (2 * √n * sin q)) ^ 3 * (2 - 3 * cos q + (cos q) ^ 3) / 3 = π * (2 - 3 * cos q + (cos q) ^ 3) / (24 * √n * (sin q) ^ 3) := by
  field_simp
  rw [Real.sq_sqrt (by positivity)]
  ring

/-- At first contact on the square lattice, the island height t/(2√n) divided by the mean film thickness πt(3 + t²)/(48√n) equals 24/(π(3 + t²)). -/
theorem island_height_to_mean_thickness_ratio (n t : ℝ) (hn : 0 < n) (ht : 0 < t) :
    t / (2 * √n) / (π * t * (3 + t ^ 2) / (48 * √n)) = 24 / (π * (3 + t ^ 2)) := by
  field_simp
  ring

/-- For full spheres whose diameter is the lattice spacing 1/√n, the number per area times the sphere volume equals π/(6√n). -/
theorem mean_thickness_of_touching_full_spheres (n : ℝ) (hn : 0 < n) :
    n * (4 * π / 3) * (1 / (2 * √n)) ^ 3 = π / (6 * √n) := by
  field_simp
  rw [Real.sq_sqrt (by positivity)]
  ring

/-- For caps with base radius s/2, the number of islands per area times the cap volume, written with t, equals πns³t(3 + t²)/48. -/
theorem mean_thickness_from_closest_pair_distance (n t s : ℝ) (hn : 0 < n) (ht : 0 < t) (hs : 0 < s) :
    n * π * (s / 2) ^ 3 * t * (3 + t ^ 2) / 6 = π * n * s ^ 3 * t * (3 + t ^ 2) / 48 := by
  ring

end MeanFilmThicknessAtFirstContact
